import Mathlib

/-!
# Two coupled order parameters: the decoupled eigenvalue and the one-loop flow of the coupling ratios

Two order parameters with k1 and k2 components interact through ¼(u₁φ₁⁴+u₂φ₂⁴+2wφ₁²φ₂²) in dimension dd = 4−ep. The couplings a, b, xc are u₁, u₂, w times K/ep, where K is the unit sphere's area over (2π)^dd. Their one-loop renormalisation flow in τ = ep·ln(rescaling factor) is assumed:

da/dτ = a−(k1+8)a²−k2·xc²,
db/dτ = b−(k2+8)b²−k1·xc²,
d(xc)/dτ = xc(1−(k1+2)a−(k2+2)b−4xc).

The coupling ratios are p = a/xc and q = b/xc. Fp and Gq denote F(p) = (6p−4+k2/p)/(k2+2) and G(q) = (6q−4+k1/q)/(k1+2). Fixed points with xc≠0 satisfy q = F(p) and p = G(q).

The uncoupled models have correlation-length exponents v1, v2, whose inverses to first order in ep are inu1, inu2. Their specific-heat exponents are assumed to obey hyperscaling, αᵢ = 2−dd·vᵢ. Their energy operators have scaling dimensions dd−1/vᵢ, which add in the product that w multiplies.
-/

open Real

namespace TwoCoupledOrderParametersTheDecoupled

/-- In dimension d = 4 − ep, the rescaling rate d − 6(d − 2)/2 of a coupling that multiplies six fields equals −2 + 2·ep. -/
theorem six_field_rescaling_rate (ep : ℝ) (hep : 0 < ep) :
    4 - ep - 6 * (4 - ep - 2) / 2 = (-2) + 2 * ep := by
  ring

/-- The factor 36 − (k1 + 2)(k2 + 2) in the eigenvalue of w at the decoupled fixed point equals 32 − k1·k2 − 2(k1 + k2). -/
theorem decoupled_eigenvalue_numerator_expanded (k1 k2 : ℝ) (hk1 : 0 < k1) (hk2 : 0 < k2) :
    36 - (k1 + 2) * (k2 + 2) = 32 - k1 * k2 - 2 * (k1 + k2) := by
  ring

/-- The dimension dd minus the scaling dimensions of the two energy operators, which is the eigenvalue of w at the decoupled fixed point, equals (α₁/v1 + α₂/v2)/2 with αᵢ = 2 − dd·vᵢ. -/
theorem decoupled_eigenvalue_eq_mean_alpha_over_nu (dd v1 v2 : ℝ) (hdd : 0 < dd) (hv1 : 0 < v1) (hv2 : 0 < v2) :
    dd - (dd - 1 / v1) - (dd - 1 / v2) = ((2 - dd * v1) / v1 + (2 - dd * v2) / v2) / 2 := by
  field_simp
  ring

/-- With the one-loop value inu1 = 2 − ep(k1 + 2)/(k1 + 8), the ratio α₁/v1, written by hyperscaling as 2·inu1 − (4 − ep), equals ep(4 − k1)/(k1 + 8). -/
theorem alpha_over_nu_at_one_loop (k1 ep inu1 : ℝ) (hk1 : 0 < k1) (hep : 0 < ep)
    (einu1 : inu1 = 2 - ep * (k1 + 2) / (k1 + 8)) :
    2 * inu1 - (4 - ep) = ep * (4 - k1) / (k1 + 8) := by
  subst einu1
  field_simp
  ring

/-- With the one-loop values of inu1 and inu2, the scaling expression inu1 + inu2 − (4 − ep) for the eigenvalue of w at the decoupled fixed point equals ep[36 − (k1 + 2)(k2 + 2)]/[(k1 + 8)(k2 + 8)]. -/
theorem decoupled_eigenvalue_from_one_loop_exponents (k1 k2 ep inu1 inu2 : ℝ) (hk1 : 0 < k1) (hk2 : 0 < k2) (hep : 0 < ep)
    (einu1 : inu1 = 2 - ep * (k1 + 2) / (k1 + 8))
    (einu2 : inu2 = 2 - ep * (k2 + 2) / (k2 + 8)) :
    inu1 + inu2 - (4 - ep) = ep * (36 - (k1 + 2) * (k2 + 2)) / ((k1 + 8) * (k2 + 8)) := by
  subst einu2 einu1
  field_simp
  ring

/-- For positive couplings, the quotient-rule expression for dp/dτ, formed from the one-loop flow of a = p·xc and xc, equals (k2 + 2)·p·xc·(q − F(p)). -/
theorem flow_of_ratio_p (k1 k2 xc p q Fp : ℝ) (hk1 : 0 < k1) (hk2 : 0 < k2) (hxc : 0 < xc) (hp : 0 < p)
    (hq : 0 < q) (eFp : Fp = (6 * p - 4 + k2 / p) / (k2 + 2)) :
    (p * xc - (k1 + 8) * (p * xc) ^ 2 - k2 * xc ^ 2) / xc - p * xc * (xc * (1 - (k1 + 2) * (p * xc) - (k2 + 2) * (q * xc) - 4 * xc)) / xc ^ 2 = (k2 + 2) * p * xc * (q - Fp) := by
  subst eFp
  field_simp
  ring

/-- For positive couplings, the expression (k2 + 2)·p·xc·(q − F(p)) for dp/dτ equals xc[(k2 + 2)pq + 4p − 6p² − k2]. -/
theorem flow_of_ratio_p_polynomial_form (k2 xc p q Fp : ℝ) (hk2 : 0 < k2) (hxc : 0 < xc) (hp : 0 < p) (hq : 0 < q)
    (eFp : Fp = (6 * p - 4 + k2 / p) / (k2 + 2)) :
    (k2 + 2) * p * xc * (q - Fp) = xc * ((k2 + 2) * p * q + 4 * p - 6 * p ^ 2 - k2) := by
  subst eFp
  field_simp
  ring

/-- For positive couplings, the quotient-rule expression for dq/dτ, formed from the one-loop flow of b = q·xc and xc, equals (k1 + 2)·q·xc·(p − G(q)). -/
theorem flow_of_ratio_q (k1 k2 xc p q Gq : ℝ) (hk1 : 0 < k1) (hk2 : 0 < k2) (hxc : 0 < xc) (hp : 0 < p)
    (hq : 0 < q) (eGq : Gq = (6 * q - 4 + k1 / q) / (k1 + 2)) :
    (q * xc - (k2 + 8) * (q * xc) ^ 2 - k1 * xc ^ 2) / xc - q * xc * (xc * (1 - (k1 + 2) * (p * xc) - (k2 + 2) * (q * xc) - 4 * xc)) / xc ^ 2 = (k1 + 2) * q * xc * (p - Gq) := by
  subst eGq
  field_simp
  ring

/-- For k1 = 3 and k2 = 2 (antiferromagnetism and superconductivity), the condition p = G(q) reads 6q² − 4q + 3 − 5pq = 0. For p > 0, its left side at q = F(p), multiplied by 2p², is the product of p − 1, which vanishes at the isotropic point, and the cubic 12p³ − 26p² + 13p − 3. -/
theorem three_plus_two_fixed_point_condition_factorises (p : ℝ) (hp : 0 < p) :
    2 * p ^ 2 * (6 * ((3 * p ^ 2 - 2 * p + 1) / (2 * p)) ^ 2 - 4 * ((3 * p ^ 2 - 2 * p + 1) / (2 * p)) + 3 - 5 * p * ((3 * p ^ 2 - 2 * p + 1) / (2 * p))) = (p - 1) * (12 * p ^ 3 - 26 * p ^ 2 + 13 * p - 3) := by
  field_simp
  ring

end TwoCoupledOrderParametersTheDecoupled
